import Mathlib

/-!
# Surface heating of a slab under friction in a grey phonon model

A laterally periodic slab of depth Ls takes in all friction power at its top face as a steady mean heat flux qs and passes it to a thermostat at its bottom. Heat is carried by isotropically scattered phonons with a single speed vs and a single mean free path Ms; Cs is the heat capacity per volume. All five quantities are positive constants, and the bulk conductivity is k = Cs·vs·Ms/3. Both faces absorb all arriving phonons and emit isotropically.

The surface heating is the mean temperature rise of the top face above the thermostat. A phonon distribution linear in the direction cosine (the two-function model), with Marshak boundary conditions, gives the heating Δ₂ = qs·(Ls + 4·Ms/3)/k. With all directions resolved, the heating lies between Δ₂ and Δ₊ = qs·(Ls + 3·Ms/2)/k. These expressions and bounds are taken as given; the theorems are algebraic identities about them.
-/

open Real

namespace SurfaceHeatingOfASlabUnder

/-- The two-function heating Δ₂ is the sum of three temperature steps: a jump 2·qs/(Cs·vs) at the surface, the Fourier drop qs·Ls/k across the slab, and an equal jump at the thermostat. -/
theorem two_function_heating_eq_fourier_drop_plus_two_jumps (Ls Ms Cs vs qs : ℝ) (hLs : 0 < Ls) (hMs : 0 < Ms) (hCs : 0 < Cs) (hvs : 0 < vs)
    (hqs : 0 < qs) :
    qs * (Ls + 4 * Ms / 3) / (Cs * vs * Ms / 3) = 2 * qs / (Cs * vs) + qs * Ls / (Cs * vs * Ms / 3) + 2 * qs / (Cs * vs) := by
  field_simp
  ring

/-- The ratio (Ls + 3·Ms/2)/(Ls + 4·Ms/3), which is Δ₊/Δ₂ with the common factor qs/k cancelled, exceeds 1 by exactly Ms/(6·Ls + 8·Ms). -/
theorem relative_gap_between_upper_bound_and_two_function_heating (Ls Ms : ℝ) (hLs : 0 < Ls) (hMs : 0 < Ms) :
    (Ls + 3 * Ms / 2) / (Ls + 4 * Ms / 3) - 1 = Ms / (6 * Ls + 8 * Ms) := by
  field_simp
  ring

end SurfaceHeatingOfASlabUnder
